import Mathlib

/-!
# Apparent Arrhenius barrier and prefactor of a two-level spin model

A magnetic layer has nq independent spin pairs. In each, one unit spin is locked to a common axis and a loose one points along or against it. The bond energy is −jq S₁·S₂ − kq S₁zS₂z, with exchange jq > 0 and anisotropy kq > 0; z is the easy axis. The temperature is tq and the Boltzmann constant kbq. The loose spins stay in equilibrium as the axis turns. The barrier Es is the free energy with the axis perpendicular to z minus that with the axis along z. The layer leaves a well at the rate f₀ exp(−Es/(kbq·tq)) with constant f₀. The tangent to the Arrhenius plot then gives the apparent barrier Es − tq·dEs/dtq and an apparent prefactor whose ratio to f₀ has the logarithm −(dEs/dtq)/kbq.
-/

open Real

namespace ApparentArrheniusBarrierAndPrefactorOf

/-- The apparent barrier, Es minus temperature times its temperature derivative, equals the mean energy of the spin pairs at the barrier top minus that in the well. -/
theorem apparent_barrier_eq_mean_energy_difference (nq jq kq tq kbq Es : ℝ) (hnq : 0 < nq) (hjq : 0 < jq) (hkq : 0 < kq) (htq : 0 < tq)
    (hkbq : 0 < kbq)
    (eEs : Es = nq * kbq * tq * log (cosh ((jq + kq) / (kbq * tq)) / cosh (jq / (kbq * tq)))) :
    Es - tq * deriv (fun tq ↦ nq * kbq * tq * log (cosh ((jq + kq) / (kbq * tq)) / cosh (jq / (kbq * tq)))) tq = nq * ((jq + kq) * tanh ((jq + kq) / (kbq * tq)) - jq * tanh (jq / (kbq * tq))) := by
  subst eEs
  have hder : HasDerivAt (fun tq ↦ nq * kbq * tq * log (cosh ((jq + kq) / (kbq * tq)) / cosh (jq / (kbq * tq)))) _ tq :=
    ((hasDerivAt_id' _).const_mul (nq * kbq)).fun_mul ((((hasDerivAt_const _ (jq + kq)).fun_div ((hasDerivAt_id' _).const_mul kbq) (by positivity)).cosh.fun_div ((hasDerivAt_const _ jq).fun_div ((hasDerivAt_id' _).const_mul kbq) (by positivity)).cosh (by positivity)).log (by positivity))
  rw [hder.deriv]
  simp only [Real.sinh_eq, Real.cosh_eq, Real.tanh_eq_sinh_div_cosh]
  field_simp
  ring

/-- The logarithm of the ratio of the apparent prefactor to f₀, written as minus the temperature derivative of the barrier divided by the Boltzmann constant, has a closed form in the exchange, the anisotropy, the temperature and the number of pairs. -/
theorem log_apparent_prefactor_ratio_eq (nq jq kq tq kbq : ℝ) (hnq : 0 < nq) (hjq : 0 < jq) (hkq : 0 < kq) (htq : 0 < tq)
    (hkbq : 0 < kbq) :
    (-deriv (fun tq ↦ nq * kbq * tq * log (cosh ((jq + kq) / (kbq * tq)) / cosh (jq / (kbq * tq)))) tq) / kbq = nq * ((jq + kq) / (kbq * tq) * tanh ((jq + kq) / (kbq * tq)) - jq / (kbq * tq) * tanh (jq / (kbq * tq)) - log (cosh ((jq + kq) / (kbq * tq)) / cosh (jq / (kbq * tq)))) := by
  have hder : HasDerivAt (fun tq ↦ nq * kbq * tq * log (cosh ((jq + kq) / (kbq * tq)) / cosh (jq / (kbq * tq)))) _ tq :=
    ((hasDerivAt_id' _).const_mul (nq * kbq)).fun_mul ((((hasDerivAt_const _ (jq + kq)).fun_div ((hasDerivAt_id' _).const_mul kbq) (by positivity)).cosh.fun_div ((hasDerivAt_const _ jq).fun_div ((hasDerivAt_id' _).const_mul kbq) (by positivity)).cosh (by positivity)).log (by positivity))
  rw [hder.deriv]
  simp only [Real.sinh_eq, Real.cosh_eq, Real.tanh_eq_sinh_div_cosh]
  field_simp
  ring

end ApparentArrheniusBarrierAndPrefactorOf
